import Mathlib

/-!
# Axial diffusion and the loss of OH in a flow tube

OH is carried down a long tube by a gas of uniform speed vs and is lost by reaction with H₂, which is in large excess, and at the wall. The state is steady, the OH density c is uniform across the tube and decays along the downstream coordinate z, and Ds is the diffusion coefficient of OH. The observed decay constant, −vs · d(ln c)/dz, is a in a run with H₂ and b in a run without H₂ at the same vs, Ds and wall uptake. With diffusion along the tube taken into account, the total first-order loss constant k is a · (1 + a · Ds / vs²) in the first run and b · (1 + b · Ds / vs²) in the second. For either run, x stands for the dimensionless quantity k · Ds / vs².
-/

open Real

namespace AxialDiffusionAndTheLossOf

/-- The difference between the diffusion-corrected loss constants of the runs with and without H₂ equals the difference between the observed constants times 1 + (a + b) · Ds / vs². -/
theorem corrected_loss_constant_difference (a b Ds vs : ℝ) (ha : 0 < a) (hb : 0 < b) (hDs : 0 < Ds) (hvs : 0 < vs) :
    a * (1 + a * Ds / vs ^ 2) - b * (1 + b * Ds / vs ^ 2) = (a - b) * (1 + (a + b) * Ds / vs ^ 2) := by
  ring

/-- Two expressions in x for the observed decay constant times Ds / vs² are equal: 2x / (1 + √(1 + 4x)) and (√(1 + 4x) − 1) / 2. -/
theorem diffusion_correction_term_two_forms (x : ℝ) (hx : 0 < x) :
    x * 2 / (1 + √(1 + 4 * x)) = (√(1 + 4 * x) - 1) / 2 := by
  grind

end AxialDiffusionAndTheLossOf
